import Mathlib

/-!
# Potential and trapped charge in a thick transistor channel with an exponential band tail

A thick n-channel amorphous InGaZnO film with an exponential band tail is treated as a half-space, with depth x measured from the gate insulator at x = 0. The Fermi level is constant, trapped electrons make up the whole space charge, and the field and trapped density vanish at great depth.

Here es is the film's permittivity ε, Es the tail width kT₀ (an energy), qs the elementary charge q, and Qs the magnitude Q of the induced charge per area; all are positive. Ls = 2·es·Es/(qs·Qs) is the characteristic depth of the charge layer, and ns = Qs²/(2·es·Es)/(1 + x/Ls)² is the trapped electron density at depth x. The function differentiated in the theorems is the potential ψ(x) = −(2·Es/qs)·ln(1 + x/Ls), zero at the interface, with Ls written out; ψ′ is its derivative with respect to x. The forms of ψ and ns are taken as given.
-/

open Real

namespace PotentialAndTrappedChargeInA

/-- At every depth x > 0, the field energy density of the potential ψ equals the tail width times the trapped electron density: es·ψ′(x)²/2 = Es·ns. -/
theorem field_energy_density_eq_tail_width_mul_trapped_density (x es Es qs Qs Ls ns : ℝ) (hx : 0 < x) (hes : 0 < es) (hEs : 0 < Es) (hqs : 0 < qs)
    (hQs : 0 < Qs) (eLs : Ls = 2 * es * Es / (qs * Qs))
    (ens : ns = Qs ^ 2 / (2 * es * Es) / (1 + x / Ls) ^ 2) :
    es * (deriv (fun x ↦ (-2) * Es / qs * log (1 + x / (2 * es * Es / (qs * Qs)))) x) ^ 2 / 2 = Es * ns := by
  subst ens eLs
  have hder : HasDerivAt (fun x ↦ (-2) * Es / qs * log (1 + x / (2 * es * Es / (qs * Qs)))) _ x :=
    ((((hasDerivAt_id' _).div_const (2 * es * Es / (qs * Qs))).const_add 1).log (by positivity)).const_mul ((-2) * Es / qs)
  rw [hder.deriv]
  field_simp

/-- The potential ψ satisfies Gauss's law at the gate insulator: the permittivity times the field at x = 0 equals the magnitude of the induced charge per area, −es·ψ′(0) = Qs. -/
theorem potential_satisfies_gauss_law_at_interface (es Es qs Qs : ℝ) (hes : 0 < es) (hEs : 0 < Es) (hqs : 0 < qs) (hQs : 0 < Qs) :
    (-es) * deriv (fun x ↦ (-2) * Es / qs * log (1 + x / (2 * es * Es / (qs * Qs)))) 0 = Qs := by
  have hder : HasDerivAt (fun x ↦ (-2) * Es / qs * log (1 + x / (2 * es * Es / (qs * Qs)))) _ 0 :=
    ((((hasDerivAt_id' _).div_const (2 * es * Es / (qs * Qs))).const_add 1).log (by positivity)).const_mul ((-2) * Es / qs)
  rw [hder.deriv]
  field_simp
  ring

end PotentialAndTrappedChargeInA
